import Mathlib

/-!
# Copper transport through the channels of a scalloped Cu₆Sn₅ layer

A Cu₆Sn₅ layer of thickness hs (compound volume per substrate area) grows between copper and liquid solder. In the model, its grains occupy regular hexagonal cells of width ws between opposite sides, separated by narrow liquid channels of fixed width ds. The grains keep their shape: ws = aa·hs and the channel height is bb·hs, with constants aa and bb. All copper travels through the channels by steady Fickian diffusion with diffusivity Ds and becomes compound. Its number density falls linearly with height z, from cb at a channel's foot to cb − dcs at its mouth. A formula unit has volume vs, so each copper atom adds vs/6. To first order in ds/ws, the liquid fraction of a horizontal section is 2·ds/(aa·hs), and the growth rate is K/(3·hs²), where K abbreviates vs·Ds·dcs·ds/(aa·bb).
-/

open Real

namespace CopperTransportThroughTheChannelsOf

/-- For a hexagonal grain of width ws − ds in a cell of width ws, the liquid fraction 1 − (ws − ds)²/ws² equals 2·ds/ws times the factor 1 − ds/(2·ws). -/
theorem liquid_fraction_of_hexagonal_cell (ws ds : ℝ) (hws : 0 < ws) (hds : 0 < ds) :
    1 - (ws - ds) ^ 2 / ws ^ 2 = 2 * ds / ws * (1 - ds / (2 * ws)) := by
  field_simp
  ring

/-- Half the perimeter of a hexagonal cell with side ws/√3, divided by the cell area √3·ws²/2, gives a boundary length per unit area of 2/ws. -/
theorem hexagonal_boundary_length_per_area (ws : ℝ) (hws : 0 < ws) :
    6 * (ws / √3) / 2 / (√3 * ws ^ 2 / 2) = 2 / ws := by
  field_simp
  rw [Real.sq_sqrt (by positivity)]
  ring

/-- For the linear concentration profile in a channel of height bb·hs, the upward copper flux per unit channel area, −Ds times the derivative of the concentration with respect to z, equals Ds·dcs/(bb·hs). -/
theorem channel_flux_of_linear_profile (z Ds dcs bb hs cb : ℝ) (hz : 0 < z) (hDs : 0 < Ds) (hdcs : 0 < dcs) (hbb : 0 < bb)
    (hhs : 0 < hs) (hcb : 0 < cb) :
    (-Ds) * deriv (fun z ↦ cb - dcs * z / (bb * hs)) z = Ds * dcs / (bb * hs) := by
  have hder : HasDerivAt (fun z ↦ cb - dcs * z / (bb * hs)) _ z :=
    (((hasDerivAt_id' _).const_mul dcs).div_const (bb * hs)).const_sub cb
  rw [hder.deriv]
  ring

/-- The copper flux per unit substrate area, taken as the first-order liquid fraction times the Fick flux of the linear profile, equals 2·ds·Ds·dcs/(aa·bb·hs²). -/
theorem substrate_flux_inverse_square_in_thickness (z ds Ds dcs aa bb hs cb : ℝ) (hz : 0 < z) (hds : 0 < ds) (hDs : 0 < Ds) (hdcs : 0 < dcs)
    (haa : 0 < aa) (hbb : 0 < bb) (hhs : 0 < hs) (hcb : 0 < cb) :
    2 * ds / (aa * hs) * ((-Ds) * deriv (fun z ↦ cb - dcs * z / (bb * hs)) z) = 2 * ds * Ds * dcs / (aa * bb * hs ^ 2) := by
  have hder : HasDerivAt (fun z ↦ cb - dcs * z / (bb * hs)) _ z :=
    (((hasDerivAt_id' _).const_mul dcs).div_const (bb * hs)).const_sub cb
  rw [hder.deriv]
  ring

/-- The channel volume per unit substrate area, taken as the first-order liquid fraction times the channel height, equals 2·bb·ds/aa, which does not contain the thickness hs. -/
theorem channel_volume_independent_of_thickness (ds aa bb hs : ℝ) (hds : 0 < ds) (haa : 0 < aa) (hbb : 0 < bb) (hhs : 0 < hs) :
    2 * ds / (aa * hs) * (bb * hs) = 2 * bb * ds / aa := by
  field_simp

/-- The diffusion relaxation time (bb·hs)²/(π²·Ds) of a channel, multiplied by the fractional growth rate K/(3·hs³), equals the first-order liquid fraction times bb·vs·dcs/(6·π²). -/
theorem fractional_growth_during_diffusion_time (ds Ds dcs vs aa bb hs : ℝ) (hds : 0 < ds) (hDs : 0 < Ds) (hdcs : 0 < dcs) (hvs : 0 < vs)
    (haa : 0 < aa) (hbb : 0 < bb) (hhs : 0 < hs) :
    (bb * hs) ^ 2 / (π ^ 2 * Ds) * (vs * Ds * dcs * ds / (aa * bb)) / (3 * hs ^ 3) = bb * (2 * ds / (aa * hs)) * vs * dcs / (6 * π ^ 2) := by
  field_simp
  ring

/-- With the growth rate taken as vs/6 times the exact hexagonal liquid fraction times the channel flux, 3·hs² times this rate equals K·(1 − ds/(2·aa·hs)). -/
theorem growth_rate_with_exact_liquid_fraction (ds Ds dcs vs aa bb hs : ℝ) (hds : 0 < ds) (hDs : 0 < Ds) (hdcs : 0 < dcs) (hvs : 0 < vs)
    (haa : 0 < aa) (hbb : 0 < bb) (hhs : 0 < hs) :
    3 * hs ^ 2 * (vs / 6) * (1 - (aa * hs - ds) ^ 2 / (aa * hs) ^ 2) * Ds * dcs / (bb * hs) = vs * Ds * dcs * ds / (aa * bb) * (1 - ds / (2 * aa * hs)) := by
  field_simp
  ring

end CopperTransportThroughTheChannelsOf
